import Mathlib

/-!
# Scaling and crossovers of the Lennard-Jones tail correction

A uniform classical fluid has number density ρ, temperature T and pair potential u = 4ε(s⁻¹² − s⁻⁶), where s is separation divided by σ, and v = u/ε. In the theorems r = ρσ³ is the reduced density, t = k_BT/ε the reduced temperature, x the cutoff radius divided by σ, and n = 4πrx³/3 the mean-density particle count inside the cutoff sphere.

Setting the radial distribution function g to 1 beyond the cutoff gives the tail energy per particle in units of ε, et = (8πr/3)(1/(3x⁹) − 1/x³), taken as a premise.

The Ornstein–Zernike equation gives the Fourier transform of g − 1 as ch/(1 − r·ch), where ch is the transformed direct correlation function, both in units of σ³. S0 is the zero-wavenumber structure factor. Assuming g − 1 ≈ 4S0²/(t·s⁶) at large s adds −32πr·S0²/(9t·x⁹) to et.
-/

open Real

namespace ScalingAndCrossoversOfTheLennard

/-- The tail energy equals its attractive term −8πr/(3x³) times the factor 1 − 1/(3x⁶). -/
theorem tail_eq_attractive_term_mul_correction (x r et : ℝ) (hx : 0 < x) (hr : 0 < r)
    (eet : et = 8 * π * r / 3 * (1 / (3 * x ^ 9) - 1 / x ^ 3)) :
    et = (-8) * π * r / (3 * x ^ 3) * (1 - 1 / x ^ 6 / 3) := by
  subst eet
  ring

/-- The tail energy equals its repulsive term 8πr/(9x⁹) times the factor 1 − 3x⁶. -/
theorem tail_eq_repulsive_term_mul_correction (x r et : ℝ) (hx : 0 < x) (hr : 0 < r)
    (eet : et = 8 * π * r / 3 * (1 / (3 * x ^ 9) - 1 / x ^ 3)) :
    et = 8 * π * r / (9 * x ^ 9) * (1 - 3 * x ^ 6) := by
  subst eet
  field_simp
  ring

/-- At the cutoff x = 1, the tail energy per particle is −16πr/9 in units of ε. -/
theorem tail_at_cutoff_sigma (r : ℝ) (hr : 0 < r) :
    8 * π * r / 3 * (1 / (3 * 1 ^ 9) - 1 / 1 ^ 3) = (-16) * π * r / 9 := by
  ring

/-- Minus the tail energy, divided by the reduced kinetic energy per particle 3t/2, equals (16π/9)(r/t)(1 − 1/(3x⁶))/x³. -/
theorem neg_tail_div_kinetic_energy (x r t et : ℝ) (hx : 0 < x) (hr : 0 < r) (ht : 0 < t)
    (eet : et = 8 * π * r / 3 * (1 / (3 * x ^ 9) - 1 / x ^ 3)) :
    (-et) / (3 * t / 2) = 16 * π / 9 * r / t * (1 - 1 / x ^ 6 / 3) / x ^ 3 := by
  subst eet
  ring

/-- At fixed neighbour count n, the size ratio of the repulsive to the attractive tail term, 16π²r²/(27n²), equals 1 at the reduced density r = 3√3·n/(4π). -/
theorem repulsive_attractive_ratio_eq_one_at_crossover_density (n : ℝ) (hn : 0 < n) :
    16 * π ^ 2 * (3 * √3 * n / (4 * π)) ^ 2 / (27 * n ^ 2) = 1 := by
  field_simp
  rw [Real.sq_sqrt (by positivity)]
  ring

/-- At the reduced density r = 3√3·n/(4π), the cube of the reduced cutoff that encloses n particles, 3n/(4πr), equals 1/√3. -/
theorem cutoff_cubed_at_crossover_density (n : ℝ) (hn : 0 < n) :
    3 * n / (4 * π * (3 * √3 * n / (4 * π))) = 1 / √3 := by
  field_simp

/-- With z = 2/s⁶, the reduced Lennard-Jones potential v equals z² − 2z. -/
theorem potential_quadratic_in_inverse_sixth_power (s v : ℝ) (hs : 0 < s) (ev : v = 4 * (1 / s ^ 12 - 1 / s ^ 6)) :
    (2 * (1 / s ^ 6)) ^ 2 - 2 * (2 * (1 / s ^ 6)) = v := by
  subst ev
  ring

/-- For positive r and ch with 1 − r·ch ≠ 0, the derivative of the Ornstein–Zernike expression ch/(1 − r·ch) with respect to ch is the square of the structure factor 1/(1 − r·ch). -/
theorem deriv_ornstein_zernike_eq_structure_factor_sq (r ch : ℝ) (hr : 0 < r) (hch : 0 < ch) (hne : 1 - r * ch ≠ 0) :
    deriv (fun ch ↦ ch / (1 - r * ch)) ch = (1 / (1 - r * ch)) ^ 2 := by
  have hder : HasDerivAt (fun ch ↦ ch / (1 - r * ch)) _ ch :=
    (hasDerivAt_id' _).fun_div (((hasDerivAt_id' _).const_mul r).const_sub 1) hne
  rw [hder.deriv]
  field_simp
  ring

/-- The tail energy plus the correlation term −32πr·S0²/(9t·x⁹) equals the attractive term −8πr/(3x³) times the factor 1 − (1 − 4S0²/t)/(3x⁶). -/
theorem tail_with_correlation_term_factored (x r t S0 et : ℝ) (hx : 0 < x) (hr : 0 < r) (ht : 0 < t) (hS0 : 0 < S0)
    (eet : et = 8 * π * r / 3 * (1 / (3 * x ^ 9) - 1 / x ^ 3)) :
    et - 32 * π * r * S0 ^ 2 / (9 * t * x ^ 9) = (-8) * π * r / (3 * x ^ 3) * (1 - (1 - 4 * S0 ^ 2 / t) / (3 * x ^ 6)) := by
  subst eet
  ring

end ScalingAndCrossoversOfTheLennard
